import Mathlib

/-!
# Energy slopes and barriers of a single-domain magnetic bit in a field

A magnetic bit is a classical single-domain magnet with volume V, anisotropy K > 0, saturation magnetisation M_s and moment μ = M_sV along the unit vector m. Its energy is E = −KV m_z² − μ(B_x m_x + B_z m_z), with easy axis z, hard axis x and anisotropy field B_K = 2K/M_s. Energies below are in units of KV.

For a hard-axis field alone, hr = B_x/B_K > 0, and the variable x is the angle of m from the z axis in the xz plane. The energy is −cos²x − 2·hr·sin x.

For an easy-axis stray field B_s alone, hr = B_s/B_K > 0 and u = m_z. The energy is −u² − 2·hr·u. For hr < 1, its maximum at u = −hr separates the up well at u = 1 from the down well at u = −1.
-/

open Real

namespace EnergySlopesAndBarriersOfA

/-- In a hard-axis field, the derivative of the reduced energy with respect to the angle x is 2·cos x·(sin x − hr). -/
theorem energy_slope_in_hard_axis_field (x hr : ℝ) (hhr : 0 < hr) :
    deriv (fun x ↦ (-(cos x) ^ 2) - 2 * hr * sin x) x = 2 * cos x * (sin x - hr) := by
  have hder : HasDerivAt (fun x ↦ (-(cos x) ^ 2) - 2 * hr * sin x) _ x :=
    ((hasDerivAt_id' _).cos.fun_pow 2).fun_neg.fun_sub ((hasDerivAt_id' _).sin.const_mul (2 * hr))
  rw [hder.deriv]
  ring

/-- In an easy-axis stray field, the derivative of the reduced energy with respect to u is −2(u + hr). -/
theorem energy_slope_in_easy_axis_stray_field (u hr : ℝ) (hhr : 0 < hr) :
    deriv (fun u ↦ (-u ^ 2) - 2 * hr * u) u = (-2) * (u + hr) := by
  have hder : HasDerivAt (fun u ↦ (-u ^ 2) - 2 * hr * u) _ u :=
    ((hasDerivAt_id' _).fun_pow 2).fun_neg.fun_sub ((hasDerivAt_id' _).const_mul (2 * hr))
  rw [hder.deriv]
  ring

/-- In an easy-axis stray field, the reduced energy at u = −hr minus that at the up pole u = 1 is (1 + hr)². For hr < 1 this difference is the barrier seen from the up well. -/
theorem barrier_from_up_well (hr : ℝ) (hhr : 0 < hr) :
    (-(-hr) ^ 2) - 2 * hr * (-hr) - ((-1 ^ 2) - 2 * hr * 1) = (1 + hr) ^ 2 := by
  ring

/-- In an easy-axis stray field, the reduced energy at u = −hr minus that at the down pole u = −1 is (1 − hr)². For hr < 1 this difference is the barrier seen from the down well. -/
theorem barrier_from_down_well (hr : ℝ) (hhr : 0 < hr) :
    (-(-hr) ^ 2) - 2 * hr * (-hr) - ((-(-1) ^ 2) - 2 * hr * (-1)) = (1 - hr) ^ 2 := by
  ring

end EnergySlopesAndBarriersOfA
